import Mathlib

/-!
# Barrier field and threshold-voltage slope of a gate-recessed AlGaN/GaN transistor

A Schottky gate sits on an AlGaN barrier of thickness w above GaN; z is the depth below the gate. The model is one-dimensional, with fully ionised uniform donors, no free barrier electrons, no traps or buffer charge, and zero field deep in the GaN. Recess etching changes only w.

Here q is the elementary charge, s the net interface polarisation charge per area, nd the barrier donor density, ee the barrier's absolute permittivity, ns the channel's electron sheet density, pb the Schottky barrier height (a voltage) and dc the conduction-band offset (an energy).

The theorems take two expressions as given. Gauss's law gives the barrier field along z, F(z) = (q·ns − s − q·nd·(w − z))/ee, and makes permittivity times field just inside the GaN equal q·ns. The threshold voltage (empty channel, Fermi level at the GaN band edge) is V_T = pb − dc/q − s·w/ee − q·nd·w²/(2·ee).
-/

open Real

namespace BarrierFieldAndThresholdVoltageSlope

/-- The derivative of the barrier field F with respect to the depth z is q·nd/ee, the donor charge density divided by the barrier permittivity. -/
theorem barrier_field_gradient_eq_donor_charge_over_permittivity (z w s nd ee q ns : ℝ) (hz : 0 < z) (hw : 0 < w) (hs : 0 < s) (hnd : 0 < nd)
    (hee : 0 < ee) (hq : 0 < q) (hns : 0 < ns) :
    deriv (fun z ↦ (q * ns - s - q * nd * (w - z)) / ee) z = q * nd / ee := by
  have hder : HasDerivAt (fun z ↦ (q * ns - s - q * nd * (w - z)) / ee) _ z :=
    ((((hasDerivAt_id' _).const_sub w).const_mul (q * nd)).const_sub (q * ns - s)).div_const ee
  rw [hder.deriv]
  ring

/-- Permittivity times field on the GaN side of the interface, q·ns, minus its value ee·F(w) on the barrier side equals the polarisation charge s. -/
theorem interface_jump_eq_polarisation_charge (w s nd ee q ns : ℝ) (hw : 0 < w) (hs : 0 < s) (hnd : 0 < nd) (hee : 0 < ee) (hq : 0 < q)
    (hns : 0 < ns) :
    q * ns - ee * ((q * ns - s - q * nd * (w - w)) / ee) = s := by
  field_simp
  ring

/-- The derivative of the threshold voltage with respect to the barrier thickness w is −(s + q·nd·w)/ee. -/
theorem threshold_voltage_slope_with_barrier_thickness (w s nd ee q pb dc : ℝ) (hw : 0 < w) (hs : 0 < s) (hnd : 0 < nd) (hee : 0 < ee)
    (hq : 0 < q) (hpb : 0 < pb) (hdc : 0 < dc) :
    deriv (fun w ↦ pb - dc / q - s * w / ee - q * nd * w ^ 2 / (2 * ee)) w = (-(s + q * nd * w)) / ee := by
  have hder : HasDerivAt (fun w ↦ pb - dc / q - s * w / ee - q * nd * w ^ 2 / (2 * ee)) _ w :=
    ((((hasDerivAt_id' _).const_mul s).div_const ee).const_sub (pb - dc / q)).fun_sub ((((hasDerivAt_id' _).fun_pow 2).const_mul (q * nd)).div_const (2 * ee))
  rw [hder.deriv]
  ring

/-- The derivative of the threshold voltage with respect to the barrier thickness w equals the barrier field at the gate (z = 0) for an empty channel (ns = 0). -/
theorem threshold_voltage_slope_eq_gate_field_at_empty_channel (w s nd ee q pb dc : ℝ) (hw : 0 < w) (hs : 0 < s) (hnd : 0 < nd) (hee : 0 < ee)
    (hq : 0 < q) (hpb : 0 < pb) (hdc : 0 < dc) :
    deriv (fun w ↦ pb - dc / q - s * w / ee - q * nd * w ^ 2 / (2 * ee)) w = (q * 0 - s - q * nd * (w - 0)) / ee := by
  have hder : HasDerivAt (fun w ↦ pb - dc / q - s * w / ee - q * nd * w ^ 2 / (2 * ee)) _ w :=
    ((((hasDerivAt_id' _).const_mul s).div_const ee).const_sub (pb - dc / q)).fun_sub ((((hasDerivAt_id' _).fun_pow 2).const_mul (q * nd)).div_const (2 * ee))
  rw [hder.deriv]
  ring

end BarrierFieldAndThresholdVoltageSlope
